import Mathlib

/-!
# Damped electron–nucleus correlator in the transcorrelated hydrogenic atom

A nonrelativistic electron moves about a fixed point nucleus of charge Zs, in atomic units. The Hamiltonian H is transformed to exp(−τ) H exp(τ) with the correlator τ = −Zs·r/(1 + bs·r), where r is the radius and bs > 0 an inverse damping length. The transformed operator contains the potential U = −(Zs/r)[1 − 1/(1 + bs·r)³] − Zs²/[2(1 + bs·r)⁴]. An eigenfunction ψ of H gives the right eigenfunction exp(−τ)ψ and the left eigenfunction exp(τ)ψ; the ground state is ψ = exp(−Zs·r).

The scaled radius is x = Zs·r, y is a second scaled radius, and B = bs/Zs is the dimensionless damping parameter, so τ = −x/(1 + B·x). For principal quantum number n (any positive real in the theorems), the right eigenfunction is a polynomial times exp(g), with g = −x/n + x/(1 + B·x).
-/

open Real

namespace DampedElectronNucleusCorrelatorInThe

/-- With r = x/Zs and bs = B·Zs, the potential U equals Zs² times a function of x and B alone. -/
theorem transcorrelated_potential_scales_as_charge_squared (x Zs B : ℝ) (hx : 0 < x) (hZs : 0 < Zs) (hB : 0 < B) :
    (-Zs) / (x / Zs) * (1 - 1 / (1 + B * Zs * (x / Zs)) ^ 3) - Zs ^ 2 / (2 * (1 + B * Zs * (x / Zs)) ^ 4) = Zs ^ 2 * ((-(1 - 1 / (1 + B * x) ^ 3)) / x - 1 / (2 * (1 + B * x) ^ 4)) := by
  field_simp

/-- At x = (√n − 1)/B, the derivative of −τ = x/(1 + B·x) with respect to x equals 1/n, the decay rate of level n in the scaled radius. -/
theorem negated_correlator_slope_matches_decay_rate (n B : ℝ) (hn : 0 < n) (hB : 0 < B) (hne : 1 + B * ((√n - 1) / B) ≠ 0) :
    deriv (fun x ↦ x / (1 + B * x)) ((√n - 1) / B) = 1 / n := by
  have hder : HasDerivAt (fun x ↦ x / (1 + B * x)) _ ((√n - 1) / B) :=
    (hasDerivAt_id' _).fun_div (((hasDerivAt_id' _).const_mul B).const_add 1) (by positivity)
  rw [hder.deriv]
  grind

/-- At x = (√n − 1)/B, the exponent g of the right eigenfunction of level n has the value (1 − 1/√n)²/B. -/
theorem right_eigenfunction_exponent_at_stationary_point (n B : ℝ) (hn : 0 < n) (hB : 0 < B) (hne : 1 + B * ((√n - 1) / B) ≠ 0) :
    (-((√n - 1) / B)) / n + (√n - 1) / B / (1 + B * ((√n - 1) / B)) = (1 - 1 / √n) ^ 2 / B := by
  grind

/-- The left ground-state function exp(τ − Zs·r) has derivative −2·Zs with respect to r at the nucleus. -/
theorem left_ground_state_slope_at_nucleus (Zs bs : ℝ) (hZs : 0 < Zs) (hbs : 0 < bs) (hne : 1 + bs * 0 ≠ 0) :
    deriv (fun r ↦ exp ((-Zs) * r / (1 + bs * r) - Zs * r)) 0 = (-2) * Zs := by
  have hder : HasDerivAt (fun r ↦ exp ((-Zs) * r / (1 + bs * r) - Zs * r)) _ 0 :=
    ((((hasDerivAt_id' _).const_mul (-Zs)).fun_div (((hasDerivAt_id' _).const_mul bs).const_add 1) (by positivity)).fun_sub ((hasDerivAt_id' _).const_mul Zs)).exp
  rw [hder.deriv]
  simp
  ring

/-- The value of −τ at the scaled radius x minus its value at y equals (x − y)/[(1 + B·x)(1 + B·y)]. -/
theorem correlator_difference_between_two_radii (x y B : ℝ) (hx : 0 < x) (hy : 0 < y) (hB : 0 < B) :
    x / (1 + B * x) - y / (1 + B * y) = (x - y) / ((1 + B * x) * (1 + B * y)) := by
  field_simp
  ring

/-- For positive x and B, the correlator τ equals the constant −1/B plus the remainder 1/[B²(x + 1/B)]. -/
theorem correlator_as_constant_plus_remainder (x B : ℝ) (hx : 0 < x) (hB : 0 < B) :
    (-x) / (1 + B * x) = (-1) / B + 1 / (B ^ 2 * (x + 1 / B)) := by
  field_simp
  ring

end DampedElectronNucleusCorrelatorInThe
